import Mathlib

/-!
# Λ doubling of a ¹Π state and the combination defect

Rotation couples a rigid diatomic molecule's ¹Π state to a ¹Σ⁺ state, shifting only the Π levels of parity (−1)^J (e), not the others (f). Energies are wavenumbers. Bs is the rotational constant, aa = ⟨Π,Λ=+1|L₊|Σ⟩, and Ds = E_Π − E_Σ the gap, here positive, with E_Σ = 0. Js is the rotational quantum number J; xs stands for J(J+1). The e−f splitting is (Ds/2)(√(1 + 4·qs·xs/Ds) − 1), with Λ-doubling constant qs = 2·Bs²·aa²/Ds. To first order, f levels have rotational constant Bs and e levels Bs + qv, where qv is the Λ-doubling constant as a free parameter. G0 and G1 are the lower ¹Σ⁺ term values at J and J+1; sR, sQa, sQb, sP are the line positions R(J), Q(J), Q(J+1), P(J+1). th is the Euler angle θ, and dmi is Wigner's d²₁,₋₁(θ).
-/

open Real

namespace DoublingOfAStateAndThe

/-- For a positive gap Ds, the derivative of the e−f splitting with respect to xs = J(J+1), treated as a continuous variable, equals qs = 2·Bs²·aa²/Ds at xs = 0. -/
theorem splitting_slope_at_zero_eq_doubling_constant (Bs aa Ds qs : ℝ) (hBs : 0 < Bs) (haa : 0 < aa) (hDs : 0 < Ds)
    (eqs : qs = 2 * Bs ^ 2 * aa ^ 2 / Ds) :
    deriv (fun xs ↦ Ds / 2 * (√(1 + 4 * (2 * Bs ^ 2 * aa ^ 2 / Ds) * xs / Ds) - 1)) 0 = qs := by
  subst eqs
  have hder : HasDerivAt (fun xs ↦ Ds / 2 * (√(1 + 4 * (2 * Bs ^ 2 * aa ^ 2 / Ds) * xs / Ds) - 1)) _ 0 :=
    ((((((hasDerivAt_id' _).const_mul (4 * (2 * Bs ^ 2 * aa ^ 2 / Ds))).div_const Ds).const_add 1).sqrt (by positivity)).sub_const 1).const_mul (Ds / 2)
  rw [hder.deriv]
  grind

/-- If the R and P lines end on e levels with rotational constant Bs + qv and the Q lines on f levels with rotational constant Bs, then [R(J) − Q(J+1)] − [Q(J) − P(J+1)] = 2·qv·(J+1)², independent of the lower term values. -/
theorem combination_defect_of_first_order_doubling (Bs Ds Js G0 G1 qv sP sQa sQb sR : ℝ) (hBs : 0 < Bs) (hDs : 0 < Ds) (hJs : 0 < Js)
    (hG0 : 0 < G0) (hG1 : 0 < G1) (hqv : 0 < qv)
    (esP : sP = Ds + (Bs + qv) * Js * (Js + 1) - G1)
    (esQa : sQa = Ds + Bs * Js * (Js + 1) - G0)
    (esQb : sQb = Ds + Bs * (Js + 1) * (Js + 2) - G1)
    (esR : sR = Ds + (Bs + qv) * (Js + 1) * (Js + 2) - G0) :
    sR - sQb - (sQa - sP) = 2 * qv * (Js + 1) ^ 2 := by
  subst esR esQb esQa esP
  ring

/-- The squares of the rotational factors (J+1)(J+2) and J(J+1) of two adjacent levels add up to 2(J+1)²[(J+1)² + 1]. -/
theorem sum_of_squares_of_adjacent_rotational_factors (Js : ℝ) (hJs : 0 < Js) :
    ((Js + 1) * (Js + 2)) ^ 2 + (Js * (Js + 1)) ^ 2 = 2 * (Js + 1) ^ 2 * ((Js + 1) ^ 2 + 1) := by
  ring

end DoublingOfAStateAndThe
